import Mathlib

/-!
# Temperature budget of SRAM tiers stacked on a processor

Identical SRAM tiers form a chain with steady, one-dimensional heat flow, cooled at one end and adiabatic at the other. Heat fluxes and area-specific thermal resistances are constant. The tier count is n or x, treated as a positive real number. Each tier releases the heat flux qs, rr is the resistance between neighbouring device planes, and rs joins the first tier to a fixed reference temperature. The farthest, hottest tier rises n·qs·rs + qs·rr·n(n − 1)/2 above the reference. With ds the allowed rise, the permitted total flux of the tiers is ds/(rs + (n − 1)·rr/2).

When the tiers sit on a processor cooled from beneath, ps is the processor's heat flux and rc the resistance from processor to coolant. Then rs = rc + rr, and the reference lies ps·rc above the coolant temperature.
-/

open Real

namespace TemperatureBudgetOfSramTiersStacked

/-- For x tiers, the rise of the hottest tier minus the allowed rise ds, multiplied by 2/(qs·rr), equals the quadratic x² + 2(rs/rr − 1/2)x − 2·ds/(qs·rr). -/
theorem scaled_excess_rise_eq_quadratic_in_tier_count (x qs rs rr ds : ℝ) (hx : 0 < x) (hqs : 0 < qs) (hrs : 0 < rs) (hrr : 0 < rr)
    (hds : 0 < ds) :
    (x * qs * rs + qs * rr * x * (x - 1) / 2 - ds) * 2 / (qs * rr) = x ^ 2 + 2 * (rs / rr - 1 / 2) * x - 2 * ds / (qs * rr) := by
  field_simp
  ring

/-- The permitted total flux for n tiers minus that for n + 1 tiers equals ds·rr/2 divided by the product of rs + (n − 1)·rr/2 and rs + n·rr/2, provided both factors are nonzero. -/
theorem permitted_total_flux_difference_for_added_tier (n rs rr ds : ℝ) (hn : 0 < n) (hrs : 0 < rs) (hrr : 0 < rr) (hds : 0 < ds)
    (hne : rs + (n - 1) * rr / 2 ≠ 0)
    (hne1 : (rs + (n - 1) * rr / 2) * (rs + n * rr / 2) ≠ 0) :
    ds / (rs + (n - 1) * rr / 2) - ds / (rs + n * rr / 2) = ds * rr / 2 / ((rs + (n - 1) * rr / 2) * (rs + n * rr / 2)) := by
  grind

/-- At the tier count 1 + 2·rs/rr, the permitted total flux equals ds/(2·rs), half of its single-tier value ds/rs. -/
theorem permitted_total_flux_at_halving_tier_count (rs rr ds : ℝ) (hrs : 0 < rs) (hrr : 0 < rr) (hds : 0 < ds)
    (hne : rs + (1 + 2 * rs / rr - 1) * rr / 2 ≠ 0) :
    ds / (rs + (1 + 2 * rs / rr - 1) * rr / 2) = ds / (2 * rs) := by
  field_simp
  ring

/-- With the cooler beneath the processor, the top tier's rise above the coolant, written as ps·rc plus the chain's rise with rs = rc + rr, equals the cooler term (ps + n·qs)·rc plus the link term qs·rr·n(n + 1)/2. -/
theorem top_tier_rise_eq_cooler_term_add_link_term (n qs rr ps rc : ℝ) (hn : 0 < n) (hqs : 0 < qs) (hrr : 0 < rr) (hps : 0 < ps)
    (hrc : 0 < rc) :
    ps * rc + n * qs * (rc + rr) + qs * rr * n * (n - 1) / 2 = (ps + n * qs) * rc + qs * rr * n * (n + 1) / 2 := by
  ring

end TemperatureBudgetOfSramTiersStacked
